import Mathlib

/-!
# Square-law MOSFET cell: saturation and on-resistance

An n-channel MOSFET cell has a long channel in series with an ohmic drain side. The gradual-channel approximation, drift current, constant mobility, a uniform threshold voltage and zero source resistance are assumed. Up to pinch-off, the current per cell area is then m·C·(Vo·v − v²/2)/(p·Lc), and Jv is its value at v. Here v is the voltage across the channel, Vo the gate voltage minus the threshold voltage, m the channel mobility, C the oxide capacitance per area, Lc the channel length and p the cell area per unit channel width.

Specific resistance means resistance times cell area. Rc is that of the channel at low drain bias, Rs that of the drain side, and fs = Rc/(Rc + Rs) is the channel share. The factor k multiplies the channel length at fixed Vo, turning Rc into k·Rc.
-/

open Real

namespace SquareLawMosfetCellSaturationAnd

/-- The derivative of the square-law current per cell area with respect to the channel voltage v is zero at v = Vo. -/
theorem deriv_current_density_eq_zero_at_pinch_off (m C Lc p Vo : ℝ) (hm : 0 < m) (hC : 0 < C) (hLc : 0 < Lc) (hp : 0 < p) (hVo : 0 < Vo) :
    deriv (fun v ↦ m * C * (Vo * v - v ^ 2 / 2) / (p * Lc)) Vo = 0 := by
  have hder : HasDerivAt (fun v ↦ m * C * (Vo * v - v ^ 2 / 2) / (p * Lc)) _ Vo :=
    ((((hasDerivAt_id' _).const_mul Vo).fun_sub (((hasDerivAt_id' _).fun_pow 2).div_const 2)).const_mul (m * C)).div_const (p * Lc)
  rw [hder.deriv]
  ring

/-- The specific chord resistance v/Jv of the square-law channel equals the low-bias value p·Lc/(m·C·Vo) divided by 1 − v/(2·Vo). -/
theorem chord_resistance_eq_low_bias_resistance_div (m C Lc p Vo v Jv : ℝ) (hm : 0 < m) (hC : 0 < C) (hLc : 0 < Lc) (hp : 0 < p)
    (hVo : 0 < Vo) (hv : 0 < v) (hne : Jv ≠ 0) (hne1 : 1 - v / (2 * Vo) ≠ 0)
    (eJv : Jv = m * C * (Vo * v - v ^ 2 / 2) / (p * Lc)) :
    v / Jv = p * Lc / (m * C * Vo) / (1 - v / (2 * Vo)) := by
  subst eJv
  field_simp

/-- The channel voltage Vo at pinch-off plus the drain-side voltage drop at the saturation current per cell area, Vo/(2·Rc), equals Vo·(1 + fs)/(2·fs). -/
theorem saturation_onset_voltage_eq_channel_share (Vo Rc Rs fs : ℝ) (hVo : 0 < Vo) (hRc : 0 < Rc) (hRs : 0 < Rs)
    (efs : fs = Rc / (Rc + Rs)) :
    Vo + Vo * Rs / (2 * Rc) = Vo * (1 + fs) / (2 * fs) := by
  subst efs
  field_simp
  ring

/-- When the channel's specific resistance is multiplied by k and the drain side is unchanged, the total specific on-resistance is multiplied by 1 + (k − 1)·fs. -/
theorem on_resistance_ratio_of_scaled_channel_length (k Rc Rs fs : ℝ) (hk : 0 < k) (hRc : 0 < Rc) (hRs : 0 < Rs) (efs : fs = Rc / (Rc + Rs)) :
    (k * Rc + Rs) / (Rc + Rs) = 1 + (k - 1) * fs := by
  subst efs
  field_simp
  ring

/-- Multiplying the channel's specific resistance by 1 + 1/fs, with the drain side unchanged, doubles the total specific on-resistance. -/
theorem on_resistance_doubles_for_channel_factor_one_add_inv_share (Rc Rs fs : ℝ) (hRc : 0 < Rc) (hRs : 0 < Rs) (efs : fs = Rc / (Rc + Rs)) :
    (1 + 1 / fs) * Rc + Rs = 2 * (Rc + Rs) := by
  subst efs
  field_simp
  ring

end SquareLawMosfetCellSaturationAnd
